import Mathlib

/-!
# Chemical transport flux with Stefan flow

A solid A is carried along a tube of length L by the reaction i A(s) + k B(g) ⇌ j C(g), with positive coefficients. The gas is an ideal binary mixture at uniform pressure. Transport is steady and one-dimensional, reaction occurs only on the end faces, and Fick diffusion is accompanied by Stefan flow, with the product Dc of diffusion coefficient and total molar concentration constant.

Let xs and xd be the mole fractions of C at source and sink. For j ≠ k, the reaction flux J (extent of reaction per area and time) is taken as given in the reduced form

J·L/(Dc) = log((j + (k − j)·xs)/(j + (k − j)·xd))/(k − j),

where log is the natural logarithm. Further, lam is a positive factor multiplying the stoichiometric coefficients, and u is the mole fraction of C in a gas sample.
-/

open Real

namespace ChemicalTransportFluxWithStefanFlow

/-- Multiplying both j and k by lam divides the reduced flux by lam: lam times the reduced flux for the scaled coefficients equals the original reduced flux. -/
theorem reduced_flux_scales_inversely_with_coefficients (j k lam xs xd : ℝ) (hj : 0 < j) (hk : 0 < k) (hlam : 0 < lam) (hxs : 0 < xs)
    (hxd : 0 < xd) (hne : lam * k - lam * j ≠ 0)
    (hne1 : lam * j + (lam * k - lam * j) * xd ≠ 0) (hne2 : k - j ≠ 0)
    (hne3 : j + (k - j) * xd ≠ 0) :
    lam * log ((lam * j + (lam * k - lam * j) * xs) / (lam * j + (lam * k - lam * j) * xd)) / (lam * k - lam * j) = log ((j + (k - j) * xs) / (j + (k - j) * xd)) / (k - j) := by
  field_simp

/-- At fixed sink mole fraction xd, the derivative of the reduced flux with respect to the source mole fraction xs is 1/(j + (k − j)·xs). -/
theorem deriv_reduced_flux_wrt_source_fraction (j k xs xd : ℝ) (hj : 0 < j) (hk : 0 < k) (hxs : 0 < xs) (hxd : 0 < xd) (hne : k - j ≠ 0)
    (hne1 : j + (k - j) * xd ≠ 0) (hne2 : j + (k - j) * xs ≠ 0) :
    deriv (fun xs ↦ log ((j + (k - j) * xs) / (j + (k - j) * xd)) / (k - j)) xs = 1 / (j + (k - j) * xs) := by
  have hder : HasDerivAt (fun xs ↦ log ((j + (k - j) * xs) / (j + (k - j) * xd)) / (k - j)) _ xs :=
    (((((hasDerivAt_id' _).const_mul (k - j)).const_add j).div_const (j + (k - j) * xd)).log (by positivity)).div_const (k - j)
  rw [hder.deriv]
  field_simp

/-- With pure C at the source (xs = 1) and pure B at the sink (xd = 0), the reduced flux equals log(k/j)/(k − j). -/
theorem reduced_flux_for_pure_end_compositions (j k : ℝ) (hj : 0 < j) (hk : 0 < k) (hne : k - j ≠ 0) (hne1 : j + (k - j) * 0 ≠ 0) :
    log ((j + (k - j) * 1) / (j + (k - j) * 0)) / (k - j) = log (k / j) / (k - j) := by
  ring

/-- The conversion of B, the fraction (k/j)·u/(1 − u + (k/j)·u) of all B in a gas sample that is bound in C, equals k·u/(j + (k − j)·u). -/
theorem conversion_in_terms_of_mole_fraction (j k u : ℝ) (hj : 0 < j) (hk : 0 < k) (hu : 0 < u) (hne : 1 - u + k / j * u ≠ 0)
    (hne1 : j + (k - j) * u ≠ 0) :
    k / j * u / (1 - u + k / j * u) = k * u / (j + (k - j) * u) := by
  field_simp
  ring

end ChemicalTransportFluxWithStefanFlow
